import Mathlib

/-!
# Cooling a wire by coating it: the critical radius

An infinitely long wire of radius aa is in perfect thermal contact with a concentric coating of outer radius rr and constant conductivity kk. The state is steady, and the surface heat transfer coefficient hh is constant. ss is the distance from the axis; temperature rises are measured from the surroundings. In the coating's temperature profile, qq is the outward heat flow per unit length. The total thermal resistance Rs is the rise at the wire surface divided by that flow, and bb = hh·aa/kk is the Biot number.

For Joule heating, the wire has one temperature rise θ over its cross-section and produces the heat qq·(1 + gg·θ) per unit length. There qq is the Joule heat per unit length at ambient temperature, and gg is the temperature coefficient of the resistivity. log is the natural logarithm.
-/

open Real

namespace CoolingAWireByCoatingIt

/-- The temperature profile θ(ss) = qq/(2π)·(log(rr/ss)/kk + 1/(hh·rr)) satisfies Fourier's law −2π·ss·kk·dθ/dss = qq. The same heat qq per unit length thus crosses every cylinder of radius ss in the coating. -/
theorem coating_profile_satisfies_fourier_law (ss rr kk hh qq : ℝ) (hss : 0 < ss) (hrr : 0 < rr) (hkk : 0 < kk) (hhh : 0 < hh)
    (hqq : 0 < qq) :
    (-2) * π * ss * kk * deriv (fun ss ↦ qq / (2 * π) * (log (rr / ss) / kk + 1 / (hh * rr))) ss = qq := by
  have hder : HasDerivAt (fun ss ↦ qq / (2 * π) * (log (rr / ss) / kk + 1 / (hh * rr))) _ ss :=
    (((((hasDerivAt_const _ rr).fun_div (hasDerivAt_id' _) (by positivity)).log (by positivity)).div_const kk).add_const (1 / (hh * rr))).const_mul (qq / (2 * π))
  rw [hder.deriv]
  field_simp
  ring

/-- The total thermal resistance, the sum of the coating term log(rr/aa)/(2π·kk) and the surface term 1/(2π·hh·rr), has the derivative (rr − kk/hh)/(2π·kk·rr²) with respect to the outer radius rr. -/
theorem deriv_total_resistance_wrt_outer_radius (aa rr kk hh : ℝ) (haa : 0 < aa) (hrr : 0 < rr) (hkk : 0 < kk) (hhh : 0 < hh) :
    deriv (fun rr ↦ log (rr / aa) / (2 * π * kk) + 1 / (2 * π * hh * rr)) rr = (rr - kk / hh) / (2 * π * kk * rr ^ 2) := by
  have hder : HasDerivAt (fun rr ↦ log (rr / aa) / (2 * π * kk) + 1 / (2 * π * hh * rr)) _ rr :=
    ((((hasDerivAt_id' _).div_const aa).log (by positivity)).div_const (2 * π * kk)).fun_add ((hasDerivAt_const _ 1).fun_div ((hasDerivAt_id' _).const_mul (2 * π * hh)) (by positivity))
  rw [hder.deriv]
  field_simp
  ring

/-- The expression bb·(1 − log bb), which for bb < 1 is the resistance at the critical radius rr = kk/hh divided by that of the bare wire, has the derivative −log bb with respect to the Biot number bb > 0. -/
theorem deriv_optimal_resistance_ratio_wrt_biot_number (bb : ℝ) (hbb : 0 < bb) :
    deriv (fun bb ↦ bb * (1 - log bb)) bb = -log bb := by
  have hder : HasDerivAt (fun bb ↦ bb * (1 - log bb)) _ bb :=
    (hasDerivAt_id' _).fun_mul (((hasDerivAt_id' _).log (by positivity)).const_sub 1)
  rw [hder.deriv]
  field_simp
  ring

/-- The expression qq·Rs/(1 − gg·qq·Rs), which for gg·qq·Rs < 1 is the steady temperature rise of the Joule-heated wire, has the derivative qq/(1 − gg·qq·Rs)² with respect to the thermal resistance Rs wherever its denominator is nonzero. -/
theorem deriv_joule_temperature_rise_wrt_thermal_resistance (qq gg Rs : ℝ) (hqq : 0 < qq) (hgg : 0 < gg) (hRs : 0 < Rs) (hne : 1 - gg * qq * Rs ≠ 0)
    (hne1 : (1 - gg * qq * Rs) ^ 2 ≠ 0) :
    deriv (fun Rs ↦ qq * Rs / (1 - gg * qq * Rs)) Rs = qq / (1 - gg * qq * Rs) ^ 2 := by
  have hder : HasDerivAt (fun Rs ↦ qq * Rs / (1 - gg * qq * Rs)) _ Rs :=
    ((hasDerivAt_id' _).const_mul qq).fun_div (((hasDerivAt_id' _).const_mul (gg * qq)).const_sub 1) hne
  rw [hder.deriv]
  ring

end CoolingAWireByCoatingIt
